import Mathlib

/-!
# Sturm–Liouville problems: the constant in a Green's function bound and the slope of a diffusion mode

A Sturm–Liouville problem in Liouville form reads −ÿ + Qy = zy on [0, T], with ẏ(0) = ay(0) and ẏ(T) = −by(T). On large circles |z| = r² avoiding the eigenvalues, its Green's function is compared with that for Q = a = b = 0. Their difference is bounded by two terms with a common exponential factor. In the first theorem, k is A = |a| + |b| + ∫|Q|dt, rr is r, and Cfac is the bound's numerical factor.

The second theorem concerns boron diffusing in a silicon layer with no-flux faces and diffusivity D₀(1 + x/ℓ)² at depth x. There ta is the coordinate t = ℓ ln(1 + x/ℓ), bb is β = 1/(2ℓ), and k is the wavenumber nπ/T, n ≥ 1. The decaying concentration modes are proportional to exp(−βt)(k cos kt + β sin kt).
-/

open Real

namespace SturmLiouvilleProblemsTheConstantIn

/-- For positive A and r, the coefficients (6A/r)(8/r) and 2A(8/r)(4/r) of the two terms bounding the difference of the Green's functions add up to 112A/r². -/
theorem green_function_bound_coefficients_sum (k rr Cfac : ℝ) (hk : 0 < k) (hrr : 0 < rr) (eCfac : Cfac = 6 * 8 + 2 * 8 * 4) :
    6 * k / rr * (8 / rr) + 2 * k * (8 / rr) * (4 / rr) = Cfac * k / rr ^ 2 := by
  subst eCfac
  ring

/-- For positive k, β and t, the derivative of the unnormalised mode exp(−βt)(k cos kt + β sin kt) with respect to t is −(k² + β²) exp(−βt) sin kt. -/
theorem diffusion_mode_derivative (k ta bb : ℝ) (hk : 0 < k) (hta : 0 < ta) (hbb : 0 < bb) :
    deriv (fun ta ↦ exp ((-bb) * ta) * (k * cos (k * ta) + bb * sin (k * ta))) ta = (-(k ^ 2 + bb ^ 2)) * exp ((-bb) * ta) * sin (k * ta) := by
  have hder : HasDerivAt (fun ta ↦ exp ((-bb) * ta) * (k * cos (k * ta) + bb * sin (k * ta))) _ ta :=
    ((hasDerivAt_id' _).const_mul (-bb)).exp.fun_mul ((((hasDerivAt_id' _).const_mul k).cos.const_mul k).fun_add (((hasDerivAt_id' _).const_mul k).sin.const_mul bb))
  rw [hder.deriv]
  ring

end SturmLiouvilleProblemsTheConstantIn
